import Mathlib

/-!
# Steady occupancy of a cycled oxide trap with emission during stress

An electron trap in a gate oxide is cycled between stress and interruption, with constant rates within each phase and instant switching. Under stress the trap captures and also emits; during the interruption it only emits.

r is the capture time constant divided by the emission time constant, both under stress. t is the time since the start of a stress phase in units of the capture time constant, p0 the occupancy (probability that the trap is filled) at that start, and ps the occupancy at t. u is the length of the stress phase divided by the capture time constant, and w the length of the interruption divided by its emission time constant. Pzero is the steady occupancy at the end of stress without emission during stress. x stands for exp(−u(1 + r)), the factor by which one stress phase shrinks the distance to the plateau 1/(1 + r).
-/

open Real

namespace SteadyOccupancyOfACycledOxide

/-- The exponential approach of the occupancy to the plateau 1/(1 + r) satisfies the rate equation under stress: its derivative with respect to t is the capture term 1 − ps minus the emission term r·ps. -/
theorem stress_occupancy_satisfies_rate_equation (r t p0 ps : ℝ) (hr : 0 < r) (ht : 0 < t) (hp0 : 0 < p0)
    (eps : ps = 1 / (1 + r) + (p0 - 1 / (1 + r)) * exp ((-(1 + r)) * t)) :
    deriv (fun t ↦ 1 / (1 + r) + (p0 - 1 / (1 + r)) * exp ((-(1 + r)) * t)) t = 1 - ps - r * ps := by
  subst eps
  have hder : HasDerivAt (fun t ↦ 1 / (1 + r) + (p0 - 1 / (1 + r)) * exp ((-(1 + r)) * t)) _ t :=
    (((hasDerivAt_id' _).const_mul (-(1 + r))).exp.const_mul (p0 - 1 / (1 + r))).const_add (1 / (1 + r))
  rw [hder.deriv]
  field_simp
  ring

/-- At the start of the stress phase, the expression for the occupancy under stress takes the value p0. -/
theorem stress_occupancy_at_start_eq_p0 (r p0 : ℝ) (hr : 0 < r) (hp0 : 0 < p0) :
    1 / (1 + r) + (p0 - 1 / (1 + r)) * exp ((-(1 + r)) * 0) = p0 := by
  norm_num

/-- With r set to 0, the steady occupancy at the end of stress, (1 − exp(−u(1 + r))) / ((1 + r)(1 − exp(−u(1 + r) − w))), equals Pzero. -/
theorem steady_occupancy_without_stress_emission (u w Pzero : ℝ) (hu : 0 < u) (hw : 0 < w) (hne : 1 - exp ((-u) - w) ≠ 0)
    (hne1 : (1 + 0) * (1 - exp ((-u) * (1 + 0) - w)) ≠ 0)
    (ePzero : Pzero = (1 - exp (-u)) / (1 - exp ((-u) - w))) :
    (1 - exp ((-u) * (1 + 0))) / ((1 + 0) * (1 - exp ((-u) * (1 + 0) - w))) = Pzero := by
  subst ePzero
  ring

/-- The steady occupancy at the end of stress, as a fraction of the plateau 1/(1 + r), is (1 − x)/(1 − x·exp(−w)). Its derivative with respect to x at fixed w is −(1 − exp(−w))/(1 − x·exp(−w))². -/
theorem deriv_steady_occupancy_relative_to_plateau (w x : ℝ) (hw : 0 < w) (hx : 0 < x) (hne : 1 - x * exp (-w) ≠ 0)
    (hne1 : (1 - x * exp (-w)) ^ 2 ≠ 0) :
    deriv (fun x ↦ (1 - x) / (1 - x * exp (-w))) x = (-(1 - exp (-w))) / (1 - x * exp (-w)) ^ 2 := by
  have hder : HasDerivAt (fun x ↦ (1 - x) / (1 - x * exp (-w))) _ x :=
    ((hasDerivAt_id' _).const_sub 1).fun_div (((hasDerivAt_id' _).mul_const (exp (-w))).const_sub 1) hne
  rw [hder.deriv]
  ring

end SteadyOccupancyOfACycledOxide
